import Mathlib

/-!
# Voltage drop at a grain boundary from its mean transmission

A grain boundary spans a metal line carrying current density j. Transport is incoherent, the boundary scatters elastically, and mode mixing gives all modes of one direction a common electrochemical potential, expressed as a voltage. Ts > 0 is the boundary's mean transmission per mode. The incoming voltages, both taken positive, are va (right-movers on the left) and vb (left-movers on the right). The outgoing voltages are assumed to be outL = (1 − Ts)·va + Ts·vb (left-movers on the left) and outR = Ts·va + (1 − Ts)·vb (right-movers on the right).

On either side, the local voltage is the mean over both directions. The right-mover voltage minus the left-mover voltage is γ_Q·j, where γ_Q = h/(2e²m) and m counts modes per area, per direction, without spin. The boundary's specific resistance γ is the local voltage drop divided by j.
-/

open Real

namespace VoltageDropAtAGrainBoundary

/-- Just left of the boundary, the right-mover voltage minus the left-mover voltage equals the mean transmission times the difference va − vb of the incoming voltages. -/
theorem left_voltage_difference_eq_transmission_mul_bias (va vb Ts outL : ℝ) (hva : 0 < va) (hvb : 0 < vb) (hTs : 0 < Ts)
    (eoutL : outL = (1 - Ts) * va + Ts * vb) :
    va - outL = Ts * (va - vb) := by
  subst eoutL
  ring

/-- Just right of the boundary, the right-mover voltage minus the left-mover voltage equals the mean transmission times the difference va − vb of the incoming voltages. -/
theorem right_voltage_difference_eq_transmission_mul_bias (va vb Ts outR : ℝ) (hva : 0 < va) (hvb : 0 < vb) (hTs : 0 < Ts)
    (eoutR : outR = Ts * va + (1 - Ts) * vb) :
    outR - vb = Ts * (va - vb) := by
  subst eoutR
  ring

/-- The local voltage drops across the boundary, from left to right, by (1/Ts − 1) times va − outL, the voltage difference between right-movers and left-movers on the left side. -/
theorem local_voltage_drop_across_boundary (va vb Ts outL outR : ℝ) (hva : 0 < va) (hvb : 0 < vb) (hTs : 0 < Ts)
    (eoutL : outL = (1 - Ts) * va + Ts * vb) (eoutR : outR = Ts * va + (1 - Ts) * vb) :
    (va + outL) / 2 - (outR + vb) / 2 = (1 / Ts - 1) * (va - outL) := by
  subst eoutR eoutL
  field_simp
  ring

/-- The factor 1/Ts − 1, which is the boundary's specific resistance in units of γ_Q, has the derivative −1/Ts² with respect to the mean transmission Ts. -/
theorem deriv_boundary_resistance_factor (Ts : ℝ) (hTs : 0 < Ts) :
    deriv (fun Ts ↦ 1 / Ts - 1) Ts = (-1) / Ts ^ 2 := by
  have hder : HasDerivAt (fun Ts ↦ 1 / Ts - 1) _ Ts :=
    ((hasDerivAt_const _ 1).fun_div (hasDerivAt_id' _) (by positivity)).sub_const 1
  rw [hder.deriv]
  ring

end VoltageDropAtAGrainBoundary
